import Mathlib

/-!
# Trion in the effective-mass limit: mass polarisation and electron repulsion

A trion consists of two electrons of mass m1 and a hole of mass m2, here in isotropic parabolic bands at zero total momentum. The reduced mass is mred = m1·m2/(m1 + m2). Lengths are in exciton Bohr radii and energies in exciton Rydbergs. u1 and u2 are the components of the electron wave vectors along one Cartesian axis, counted from the band extremum; the hole's component is −(u1 + u2).

A variational treatment with exponential orbitals in three dimensions involves the unit-weight densities s³·exp(−s·r)/(8π) and t³·exp(−t·r)/(8π), with decay constants s, t > 0. Their repulsion energy under the Coulomb interaction 2/r is the average over the first density of the potential energy produced by the second, s − s³/(s + t)² − s³t/(s + t)³. This integral is taken as given; C3 denotes its form as a single fraction. The theorems check the algebra.
-/

open Real

namespace TrionInTheEffectiveMassLimit

/-- Along one axis, the kinetic energy of the two electrons and the hole, (mred/m1)(u1² + u2²) + (mred/m2)(u1 + u2)², equals u1² + u2² plus the mass-polarisation term 2(mred/m2)·u1·u2. -/
theorem trion_kinetic_energy_splits_off_mass_polarisation (m1 m2 u1 u2 mred : ℝ) (hm1 : 0 < m1) (hm2 : 0 < m2) (emred : mred = m1 * m2 / (m1 + m2)) :
    mred / m1 * (u1 ^ 2 + u2 ^ 2) + mred / m2 * (u1 + u2) ^ 2 = u1 ^ 2 + u2 ^ 2 + 2 * mred / m2 * u1 * u2 := by
  subst emred
  field_simp
  ring

/-- For positive s and t, the expression s − s³/(s + t)² − s³t/(s + t)³ for the Coulomb repulsion of two exponential densities equals C3 = st(s² + 3st + t²)/(s + t)³. -/
theorem coulomb_repulsion_of_exponential_densities_as_single_fraction (s t C3 : ℝ) (hs : 0 < s) (ht : 0 < t)
    (eC3 : C3 = s * t * (s ^ 2 + 3 * s * t + t ^ 2) / (s + t) ^ 3) :
    s - s ^ 3 / (s + t) ^ 2 - s ^ 3 * t / (s + t) ^ 3 = C3 := by
  subst eC3
  field_simp
  ring

end TrionInTheEffectiveMassLimit
